import Mathlib

/-!
# Parabolic potential and long-channel gate coupling in a subthreshold MOSFET

An n-channel MOSFET on a grounded p-type body is in subthreshold, and mobile charge is neglected. The body is depleted to a fixed depth Ws, with uniform acceptor density and permittivity es. The potential is measured from the neutral body and taken as a parabola in the depth below the gate insulator, with Poisson's equation imposed at the surface.

Co is the gate-insulator capacitance per area, V the gate voltage minus the constant flat-band voltage, and ps the surface potential. Continuity of displacement makes the derivative of the potential with respect to depth, at the surface, equal to −Co·(V − ps)/es. rho is the magnitude of the acceptor charge density, that is, the elementary charge times the acceptor density. The long-channel surface potential is the solution without variation along the channel, (Co·V − rho·Ws/2)/(Co + es/Ws).
-/

open Real

namespace ParabolicPotentialAndLongChannelGate

/-- The parabola in depth with surface value ps, surface slope g = −Co·(V − ps)/es and quadratic coefficient −(ps + g·Ws)/Ws² is zero at the depletion edge, at depth Ws. -/
theorem parabolic_potential_zero_at_depletion_edge (Ws es Co V ps : ℝ) (hWs : 0 < Ws) (hes : 0 < es) (hCo : 0 < Co) (hV : 0 < V)
    (hps : 0 < ps) :
    ps + (-Co) * (V - ps) / es * Ws - (ps + (-Co) * (V - ps) / es * Ws) * Ws ^ 2 / Ws ^ 2 = 0 := by
  field_simp
  ring

/-- The derivative of the long-channel surface potential with respect to V, at fixed depletion depth, is 1/(1 + es/(Ws·Co)). -/
theorem deriv_long_channel_surface_potential_wrt_gate_voltage (Ws es Co V rho : ℝ) (hWs : 0 < Ws) (hes : 0 < es) (hCo : 0 < Co) (hV : 0 < V)
    (hrho : 0 < rho) :
    deriv (fun V ↦ (Co * V - rho * Ws / 2) / (Co + es / Ws)) V = 1 / (1 + es / (Ws * Co)) := by
  have hder : HasDerivAt (fun V ↦ (Co * V - rho * Ws / 2) / (Co + es / Ws)) _ V :=
    (((hasDerivAt_id' _).const_mul Co).sub_const (rho * Ws / 2)).div_const (Co + es / Ws)
  rw [hder.deriv]
  field_simp

end ParabolicPotentialAndLongChannelGate
